import Mathlib

/-!
# Electron injection and phonon scattering in a short semiconductor device

Electrons cross a short semiconductor device between two contacts and scatter weakly from equilibrium phonons. For one state injected from each side (L, R), jL, jR are inverse dwell times, fL, fR contact occupations, rL, rR state occupations, t1 the shared transmission probability. For levels one phonon apart, u is the lower energy above the chemical potential μ and z the phonon energy, both over k_BT; flow, fup are the lower and upper Fermi occupations, bose the phonon occupation. For states a, b, ea, eb are (E−μ)/k_BT, fa, fb equilibrium occupations, ra, rb actual ones, qa, qb the shifts of ln[r/(1−r)] from equilibrium; exp eb, exp ea are phonon rates b→a, a→b up to a common factor. em is the effective mass, hb is ħ, xi the acoustic deformation potential, kt is k_BT, cc the longitudinal elastic constant, vv the electron speed.
-/

open Real

namespace ElectronInjectionAndPhononScatteringIn

/-- For one left-injected and one right-injected state with equal transmission, the electron flow in at the left terminal minus the flow out at the right equals the sum of inverse dwell time times contact occupation minus state occupation. -/
theorem terminal_flow_difference_eq_net_injection (jL jR fL fR rL rR t1 : ℝ) (hjL : 0 < jL) (hjR : 0 < jR) (hfL : 0 < fL) (hfR : 0 < fR)
    (hrL : 0 < rL) (hrR : 0 < rR) (ht1 : 0 < t1) :
    jL * (fL - (1 - t1) * rL) - jR * t1 * rR - (jL * t1 * rL + jR * ((1 - t1) * rR - fR)) = jL * (fL - rL) + jR * (fR - rR) := by
  ring

/-- With Fermi–Dirac electrons and Bose–Einstein phonons at the same temperature, the emission factor from the upper to the lower level equals the absorption factor for the reverse step, Pauli blocking included. -/
theorem phonon_emission_balances_absorption_at_equilibrium (u z bose flow fup : ℝ) (hu : 0 < u) (hz : 0 < z) (hne : exp z - 1 ≠ 0)
    (ebose : bose = 1 / (exp z - 1)) (eflow : flow = 1 / (exp u + 1))
    (efup : fup = 1 / (exp (u + z) + 1)) :
    (bose + 1) * fup * (1 - flow) = bose * flow * (1 - fup) := by
  subst efup eflow ebose
  simp only [Real.exp_add, Real.exp_sub, Real.exp_neg]
  field_simp
  ring

/-- The net phonon-induced rate from state b to state a equals the equilibrium one-way rate, rescaled by the ratio of actual to equilibrium vacancies, times exp qb − exp qa. -/
theorem net_phonon_rate_eq_prefactor_mul_exp_shift_difference (ea eb qa qb fa fb ra rb : ℝ) (hne : (1 - fa) * (1 - fb) ≠ 0)
    (efa : fa = 1 / (exp ea + 1)) (efb : fb = 1 / (exp eb + 1))
    (era : ra = 1 / (exp (ea - qa) + 1)) (erb : rb = 1 / (exp (eb - qb) + 1)) :
    exp eb * rb * (1 - ra) - exp ea * ra * (1 - rb) = exp eb * fb * (1 - fa) * (1 - ra) * (1 - rb) / ((1 - fa) * (1 - fb)) * (exp qb - exp qa) := by
  subst erb era efb efa
  simp only [Real.exp_add, Real.exp_sub, Real.exp_neg]
  field_simp
  ring

/-- The electron speed divided by the elastic acoustic-phonon scattering rate, with the density of states of an isotropic parabolic band, gives the mean free path πħ⁴C/(m²Ξ²k_BT), in which the speed no longer appears. -/
theorem acoustic_mean_free_path_eq (em hb xi kt cc vv : ℝ) (hem : 0 < em) (hhb : 0 < hb) (hxi : 0 < xi) (hkt : 0 < kt)
    (hcc : 0 < cc) (hvv : 0 < vv) :
    vv / (2 * π / hb * (xi ^ 2 * kt / cc) * (em ^ 2 * vv / (2 * π ^ 2 * hb ^ 3))) = π * hb ^ 4 * cc / (em ^ 2 * xi ^ 2 * kt) := by
  field_simp

end ElectronInjectionAndPhononScatteringIn
